import Mathlib

/-!
# Slowing down of a hydrogen ion in a model oxide: energy loss in a layer and entry speed

A nonrelativistic hydrogen ion of mass Ms enters a homogeneous model oxide with energy Es and speed v0s = √(2·Es/Ms). It loses energy continuously, without fluctuations, according to dE/dx = −Ks·√E, where x is the path length and Ks is a positive stopping coefficient. The total path length is then Rs = 2√Es/Ks, and the energy for x ≤ Rs is Es·(1 − x/Rs)². The length ds is the thickness of a layer crossed straight along the normal.

In a variant, a constant stopping power is added to model nuclear stopping; ep is its ratio to the electronic stopping power at entry, Ks·√Es. Until the ion stops, its speed at time t after entry is v0s·((1 + ep)·exp(−t/τ) − ep), with τ = √(2·Ms)/Ks. The theorems take these energy and speed expressions as given.
-/

open Real

namespace SlowingDownOfAHydrogenIon

/-- The expression Es − Es·(1 − ds/Rs)² for the energy lost in the layer equals Ks·√Es·ds, the loss at the entry stopping power, minus Ks²·ds²/4. -/
theorem energy_loss_in_layer_expanded (Ks Es ds Rs : ℝ) (hKs : 0 < Ks) (hEs : 0 < Es) (hds : 0 < ds) (eRs : Rs = 2 * √Es / Ks) :
    Es - Es * (1 - ds / Rs) ^ 2 = Ks * √Es * ds - Ks ^ 2 * ds ^ 2 / 4 := by
  subst eRs
  grind

/-- At t = 0, the expression for the speed with the added constant loss equals the entry speed v0s. -/
theorem speed_with_added_loss_starts_at_entry_speed (Ks Es Ms ep v0s : ℝ) (hKs : 0 < Ks) (hEs : 0 < Es) (hMs : 0 < Ms) (hep : 0 < ep)
    (ev0s : v0s = √(2 * Es / Ms)) :
    √(2 * Es / Ms) * ((1 + ep) * exp ((-0) / (√(2 * Ms) / Ks)) - ep) = v0s := by
  subst ev0s
  norm_num

end SlowingDownOfAHydrogenIon
